import Mathlib

/-!
# Narrow-groove area and utilisation of a magnetron target with a Gaussian racetrack

A flat circular sputter target of radius w is eroded along a stationary ring, the racetrack. The ion current density is Gaussian in the distance from the axis, centred at radius p with standard deviation q; the lengths p, q and w are positive. The current density is constant in time, sputter yield and target density are uniform and constant, and sputtered atoms do not return. Sputtering stops at breakthrough, when the groove reaches the back face. The utilisation is the removed volume divided by the initial volume, which equals the groove's effective area (removed volume per target thickness) divided by πw².

For a narrow groove, many standard deviations from both axis and rim, the effective area is taken as 2πp·√(2π)·q and the utilisation as 2√(2π)·qp/w². The band within 3q of the groove centre, when it lies inside the disc, covers the fraction 12qp/w² of the face.
-/

open Real

namespace NarrowGrooveAreaAndUtilisationOf

/-- An annulus of mean radius p and width √(2π)·q has the area 2πp·√(2π)·q, the narrow-groove expression for the effective area of the racetrack. -/
theorem annulus_area_eq_narrow_groove_effective_area (p q : ℝ) (hp : 0 < p) (hq : 0 < q) :
    π * ((p + √(2 * π) * q / 2) ^ 2 - (p - √(2 * π) * q / 2) ^ 2) = 2 * π * p * √(2 * π) * q := by
  ring

/-- The narrow-groove utilisation 2√(2π)·qp/w² equals √(2π)/6 times 12qp/w², the fraction of the face covered by the band within three standard deviations of the groove centre. -/
theorem narrow_groove_utilisation_proportional_to_band_fraction (p q w : ℝ) (hp : 0 < p) (hq : 0 < q) (hw : 0 < w) :
    √(2 * π) / 6 * (12 * q * p / w ^ 2) = 2 * √(2 * π) * q * p / w ^ 2 := by
  ring

end NarrowGrooveAreaAndUtilisationOf
